import Mathlib

/-!
# Level dependence of side interference on a flash word line

Cells of an infinite flash word line are programmed along one common ramp, each stopping when noise-free verification finds its target level. Targets are independent and uniform over Ms levels spaced by D. Each cell couples to both neighbours with ratio g; neighbour charge added after a victim cell stops shifts its threshold.

A victim at level l has n = Ms−1−l levels above it and window position x = l/(Ms−1). To first order in g, its shift has mean gD·n(n+1)/Ms and variance g²D²[n(n+1)(2n+1)/(3Ms) − n²(n+1)²/(2Ms²)]. The gap between levels 0 (erased) and 1 closes at g = 1/(2(Ms−1)). These results are taken as given; the theorems are algebraic identities between real numbers.

In the last theorem, y is the spacing D and z is an extra erase depth added to every programmed level.
-/

open Real

namespace LevelDependenceOfSideInterferenceOn

/-- The first-order mean shift at level l divided by that of the erased state, (Ms−1−l)(Ms−l)/(Ms(Ms−1)), equals 1 − (2Ms−1)l/(Ms(Ms−1)) + l²/(Ms(Ms−1)). -/
theorem mean_shift_relative_to_erased_state_expanded (Ms l : ℝ) (hMs : 0 < Ms) (hne : Ms * (Ms - 1) ≠ 0) :
    (Ms - 1 - l) * (Ms - l) / (Ms * (Ms - 1)) = 1 - (2 * Ms - 1) * l / (Ms * (Ms - 1)) + l ^ 2 / (Ms * (Ms - 1)) := by
  grind

/-- In units of gD, the first-order mean shift of a level with n levels above it exceeds that of the next higher level by 2n/Ms. -/
theorem mean_shift_difference_of_adjacent_levels (Ms n : ℝ) (hMs : 0 < Ms) (hn : 0 < n) :
    n * (n + 1) / Ms - (n - 1) * n / Ms = 2 * n / Ms := by
  ring

/-- The probability 1 − (1 − n/Ms)² that at least one of the two neighbours has a higher target than the victim equals 2n/Ms − n²/Ms². -/
theorem probability_of_a_higher_neighbour_expanded (Ms n : ℝ) (hMs : 0 < Ms) (hn : 0 < n) :
    1 - (1 - n / Ms) ^ 2 = 2 * n / Ms - n ^ 2 / Ms ^ 2 := by
  ring

/-- For a victim below the top level, the first-order variance of the shift divided by the square of its first-order mean equals Ms(2n+1)/(3n(n+1)) − 1/2. -/
theorem shift_variance_over_squared_mean (Ms n : ℝ) (hMs : 0 < Ms) (hn : 0 < n) :
    (n * (n + 1) * (2 * n + 1) / (3 * Ms) - n ^ 2 * (n + 1) ^ 2 / (2 * Ms ^ 2)) / (n * (n + 1) / Ms) ^ 2 = Ms * (2 * n + 1) / (3 * n * (n + 1)) - 1 / 2 := by
  field_simp

/-- With l = x(Ms−1), the first-order mean shift relative to that of the erased state equals the parabola (1−x)² plus the term x(1−x)/Ms. -/
theorem relative_mean_shift_in_terms_of_window_position (Ms x : ℝ) (hMs : 0 < Ms) (hx : 0 < x) (hne : Ms * (Ms - 1) ≠ 0) :
    (Ms - 1 - x * (Ms - 1)) * (Ms - x * (Ms - 1)) / (Ms * (Ms - 1)) = (1 - x) ^ 2 + x * (1 - x) / Ms := by
  grind

/-- Below the top level, the ratio x/(Ms(1−x)) of the term x(1−x)/Ms to the parabola (1−x)² equals l/(Ms(Ms−1−l)) when x = l/(Ms−1). -/
theorem finite_level_correction_over_parabola (Ms l : ℝ) (hMs : 0 < Ms) (hne : Ms * (1 - l / (Ms - 1)) ≠ 0) (hne1 : Ms - 1 ≠ 0)
    (hne2 : Ms * (Ms - 1 - l) ≠ 0) :
    l / (Ms - 1) / (Ms * (1 - l / (Ms - 1))) = l / (Ms * (Ms - 1 - l)) := by
  field_simp

/-- The first-order variance of the erased state's shift in units of D², g²(Ms²−1)/6, equals (Ms+1)/(24(Ms−1)) at the gap-closing coupling g = 1/(2(Ms−1)). -/
theorem erased_shift_variance_at_gap_closing_coupling (Ms : ℝ) (hMs : 0 < Ms) (hne : (2 * (Ms - 1)) ^ 2 ≠ 0) (hne1 : 24 * (Ms - 1) ≠ 0) :
    (Ms ^ 2 - 1) / 6 / (2 * (Ms - 1)) ^ 2 = (Ms + 1) / (24 * (Ms - 1)) := by
  grind

/-- For level spacing y and extra erase depth z, two forms of the erased state's first-order mean shift divided by g are equal: the shallow-erase form (Ms−1)y·(1 + 2z/(Ms·y)) and the deep-erase form (2z(Ms−1)/Ms)·(1 + Ms·y/(2z)). -/
theorem shallow_and_deep_erase_forms_of_mean_shift_agree (Ms y z : ℝ) (hMs : 0 < Ms) (hy : 0 < y) (hz : 0 < z) :
    (Ms - 1) * y * (1 + 2 * z / (Ms * y)) = 2 * z * (Ms - 1) / Ms * (1 + Ms * y / (2 * z)) := by
  field_simp
  ring

end LevelDependenceOfSideInterferenceOn
